import Mathlib

/-!
# Hall coefficient and magnetoresistance of a two-carrier conductor

A long bar contains n electrons and p holes per volume, with positive mobilities ue and uh. Current flows along x only, in a magnetic field B along z; q is the elementary charge. The model assumes a steady state, uniform densities and temperature, isotropic parabolic bands, one energy-independent relaxation time for each kind of carrier, and no Landau quantisation.

RH is the Hall coefficient E_y/(J_x B), with E_y the transverse electric field and J_x the current density, and R0s is its value in the limit of zero field. DD stands for (n ue + p uh)² + (p − n)² ue² uh² B², and xs for the dimensionless field B (p − n) ue uh/(n ue + p uh), which has the sign of p − n. The magnetoresistance is (ρ(B) − ρ(0))/ρ(0), with ρ = E_x/J_x the resistivity along the bar.
-/

open Real

namespace HallCoefficientAndMagnetoresistanceOfA

/-- For unequal electron and hole densities, the two-carrier formula for the Hall coefficient is the weighted mean of R0s and 1/(q (p − n)), with weights 1 and xs². -/
theorem hall_coefficient_as_weighted_mean (n p ue uh B q R0s DD RH xs : ℝ) (hn : 0 < n) (hp : 0 < p) (hue : 0 < ue) (huh : 0 < uh)
    (hB : 0 < B) (hq : 0 < q) (hne : q * DD ≠ 0) (hne1 : 1 + xs ^ 2 ≠ 0)
    (hne2 : q * (p - n) ≠ 0)
    (eR0s : R0s = (p * uh ^ 2 - n * ue ^ 2) / (q * (n * ue + p * uh) ^ 2))
    (eDD : DD = (n * ue + p * uh) ^ 2 + (p - n) ^ 2 * ue ^ 2 * uh ^ 2 * B ^ 2)
    (eRH : RH = (p * uh ^ 2 - n * ue ^ 2 + (p - n) * ue ^ 2 * uh ^ 2 * B ^ 2) / (q * DD))
    (exs : xs = B * (p - n) * ue * uh / (n * ue + p * uh)) :
    RH = (R0s + xs ^ 2 / (q * (p - n))) / (1 + xs ^ 2) := by
  subst exs eRH eDD eR0s
  field_simp

/-- When the hole density equals the electron density n, the two-carrier formula for the Hall coefficient reduces to (uh − ue)/(q n (ue + uh)), which does not contain the magnetic field. -/
theorem hall_coefficient_at_equal_densities (n ue uh B q : ℝ) (hn : 0 < n) (hue : 0 < ue) (huh : 0 < uh) (hB : 0 < B) (hq : 0 < q)
    (hne : q * ((n * ue + n * uh) ^ 2 + (n - n) ^ 2 * ue ^ 2 * uh ^ 2 * B ^ 2) ≠ 0) :
    (n * uh ^ 2 - n * ue ^ 2 + (n - n) * ue ^ 2 * uh ^ 2 * B ^ 2) / (q * ((n * ue + n * uh) ^ 2 + (n - n) ^ 2 * ue ^ 2 * uh ^ 2 * B ^ 2)) = (uh - ue) / (q * n * (ue + uh)) := by
  field_simp
  ring

/-- When the electron and hole densities are equal, the two-carrier formula for the magnetoresistance reduces to ue uh B². -/
theorem magnetoresistance_at_equal_densities (n ue uh B : ℝ) (hn : 0 < n) (hue : 0 < ue) (huh : 0 < uh) (hB : 0 < B)
    (hne : (n * ue + n * uh) ^ 2 + (n - n) ^ 2 * ue ^ 2 * uh ^ 2 * B ^ 2 ≠ 0) :
    n * n * ue * uh * (ue + uh) ^ 2 * B ^ 2 / ((n * ue + n * uh) ^ 2 + (n - n) ^ 2 * ue ^ 2 * uh ^ 2 * B ^ 2) = ue * uh * B ^ 2 := by
  field_simp
  ring

end HallCoefficientAndMagnetoresistanceOfA
